import Mathlib

/-!
# Error of a stochastic multiplier with shared and held random numbers

A stochastic multiplier feeds two bit streams, with probabilities x and y of a 1, to an AND gate and estimates p = xy as the fraction of ones over N clock cycles. For independent streams each output bit has variance p(1 − p).

In an imperfect source, comparators generate the bits from uniform random numbers. With probability s both receive the same number, otherwise independent ones. Each draw is held for Ls cycles; draws are independent, and N is a multiple of Ls. The symbol z is 1/N, the reciprocal stream length. If q is the probability of an output 1, binomial statistics give the mean square error about p as (q − p)² + Ls·q(1 − q)·z, which is taken as a premise. At x = y = 1/2, p = 1/4 and q = (1 − s)/4 + s/2.
-/

open Real

namespace ErrorOfAStochasticMultiplierWith

/-- For independent streams, the variance p(1 − p) of an output bit equals 1/4 minus the square of the distance of p from 1/2. -/
theorem output_bit_variance_eq_quarter_sub_square (p : ℝ) (hp : 0 < p) :
    p * (1 - p) = 1 / 4 - (p - 1 / 2) ^ 2 := by
  ring

/-- At x = y = 1/2, where q = (1 − s)/4 + s/2, the squared bias (q − 1/4)² plus the variance Ls·q(1 − q)·z is a straight line in z = 1/N, with intercept s²/16 and slope Ls(1 + s)(3 − s)/16. -/
theorem mean_square_error_at_half_inputs_affine_in_inverse_length (s z Ls : ℝ) (hs : 0 < s) (hz : 0 < z) (hLs : 0 < Ls) :
    ((1 - s) / 4 + s / 2 - 1 / 4) ^ 2 + Ls * ((1 - s) / 4 + s / 2) * (1 - ((1 - s) / 4 + s / 2)) * z = s ^ 2 / 16 + Ls * (1 + s) * (3 - s) / 16 * z := by
  ring

end ErrorOfAStochasticMultiplierWith
